import Mathlib

/-!
# Stationary coverage of a catalyst facet with adsorption, desorption and reaction

A well-mixed catalyst facet has equivalent sites, each either vacant or occupied by an adsorbed species A. The vacant fraction is v, and the coverage is 1 − v. A adsorbs with rate constant a per vacant site and desorbs with rate constant d per adsorbed A. A gas molecule B, which needs two vacant sites, removes adsorbed A by reaction at the rate r v² per adsorbed A. Per site, A is thus gained at the rate a v and lost at the rate (1 − v)(d + r v²). The theorems use the dimensionless ratios p = a/r and q = d/r. The symbol u denotes a vacant fraction at which gain and loss balance.
-/

open Real

namespace StationaryCoverageOfACatalystFacet

/-- The gain of A minus its loss by desorption and reaction, per site and divided by r, is a cubic polynomial in the vacant fraction v. -/
theorem scaled_net_gain_eq_cubic (v p q : ℝ) (hv : 0 < v) (hp : 0 < p) (hq : 0 < q) :
    p * v - (1 - v) * (q + v ^ 2) = v ^ 3 - v ^ 2 + (p + q) * v - q := by
  ring

/-- With (1 − u)(u + q/u) in place of p, the cubic for the vacant fraction is the product of v − u and a quadratic in v. -/
theorem stationary_cubic_factorization (v q u : ℝ) (hv : 0 < v) (hq : 0 < q) (hu : 0 < u) :
    (v - u) * (v ^ 2 - (1 - u) * v + q / u) = v ^ 3 - v ^ 2 + ((1 - u) * (u + q / u) + q) * v - q := by
  field_simp
  ring

end StationaryCoverageOfACatalystFacet
